import Mathlib

/-!
# Ray position on a defocused sensor

A thin lens free of aberrations images an object point, and a sensor stands behind the point's sharp image. The pupil is a stop at the lens, and light travels from it to the sensor along straight rays.

The object lies at distance g in front of the lens, and its sharp image at distance z behind it. The thin-lens equation 1/f = 1/z + 1/g is a premise, and the focal length f appears as 1 / (1/z + 1/g). Del is the distance from the sharp image to the sensor, so the sensor is at distance z + Del behind the lens. A ray leaves the pupil at the transverse coordinate u and heads for the sharp image at the transverse coordinate X. Both coordinates are measured in the same direction from the lens axis.
-/

open Real

namespace RayPositionOnADefocusedSensor

/-- The image distance z divided by the focal length, as given by the thin-lens equation, equals one plus the ratio z/g of image distance to object distance. -/
theorem image_distance_div_focal_length_eq_one_add_distance_ratio (z g : ℝ) (hz : 0 < z) (hg : 0 < g) :
    z / (1 / (1 / z + 1 / g)) = 1 + z / g := by
  field_simp

/-- For positive u and X and a sensor behind the sharp image, the pupil coordinate u plus the ray's transverse change (X − u)(z + Del)/z on the way to the sensor equals the sharp-image coordinate X plus the offset (X − u) · Del/z. -/
theorem ray_position_on_sensor_eq_sharp_image_position_add_offset (z Del X u : ℝ) (hz : 0 < z) (hDel : 0 < Del) (hX : 0 < X) (hu : 0 < u) :
    u + (X - u) * (z + Del) / z = X + (X - u) * Del / z := by
  field_simp
  ring

end RayPositionOnADefocusedSensor
